import Mathlib

/-!
# Car–Parrinello orbital frequencies with a Fourier-accelerated mass and a constant potential offset

In Car–Parrinello dynamics with fixed ions and a Hamiltonian frozen at the ground state, fast orbital oscillations are treated as unconstrained plane waves. In Hartree atomic units, kk is the plane-wave kinetic energy K = G²/2, taken as continuous, and pk is the threshold energy Eₚ in the fictitious mass μ(K) = μ₀·max(1, K/Eₚ). The operator V − εS (potential minus orbital energy times overlap) is replaced by a constant Δ, written dd, modelling an occupied level lying Δ below the potential. All three are positive.

With occupation f, the squared frequency is ω² = f(K + Δ)/μ(K). Above the threshold, kk/pk is the mass ratio μ/μ₀, so (kk + dd)/(kk/pk) is ω² in units of f/μ₀. In these units, pk + dd is ω² at K = Eₚ. The theorems are algebra and calculus steps for the branch K > Eₚ.
-/

open Real

namespace CarParrinelloOrbitalFrequenciesWithA

/-- The squared frequency above the threshold, (K + Δ)/(K/Eₚ) in units of f/μ₀, equals Eₚ(1 + Δ/K). -/
theorem squared_frequency_above_threshold (pk dd kk : ℝ) (hpk : 0 < pk) (hdd : 0 < dd) (hkk : 0 < kk) :
    (kk + dd) / (kk / pk) = pk * (1 + dd / kk) := by
  field_simp

/-- The derivative with respect to the kinetic energy K of the squared frequency above the threshold, in units of f/μ₀, is −EₚΔ/K². -/
theorem deriv_squared_frequency_above_threshold (pk dd kk : ℝ) (hpk : 0 < pk) (hdd : 0 < dd) (hkk : 0 < kk) :
    deriv (fun kk ↦ (kk + dd) / (kk / pk)) kk = (-pk) * dd / kk ^ 2 := by
  have hder : HasDerivAt (fun kk ↦ (kk + dd) / (kk / pk)) _ kk :=
    ((hasDerivAt_id' _).add_const dd).fun_div ((hasDerivAt_id' _).div_const pk) (by positivity)
  rw [hder.deriv]
  field_simp
  ring

/-- The product of Eₚ + Δ and the above-threshold mass ratio K/Eₚ differs from K + Δ by (Eₚ + Δ)K/Eₚ − (K + Δ) = Δ(K − Eₚ)/Eₚ. -/
theorem frequency_bound_margin_above_threshold (pk dd kk : ℝ) (hpk : 0 < pk) (hdd : 0 < dd) (hkk : 0 < kk) :
    (pk + dd) * kk / pk - (kk + dd) = dd * (kk - pk) / pk := by
  field_simp
  ring

end CarParrinelloOrbitalFrequenciesWithA
